import Mathlib

/-!
# Capacitance and depletion edge of a cylindrical via

A cylindrical via has a metal core of radius a, an insulating liner out to radius b, and a depleted shell of p-type semiconductor out to radius d. Its length is L, and eo and es are the absolute permittivities of liner and semiconductor. The field is radial, the acceptors are uniform and fully ionized, and the semiconductor beyond d is neutral. For a small signal that moves the depletion edge but leaves the charge at the liner's outer face fixed, the capacitance between metal and neutral semiconductor is Cd = 2πL/(ln(b/a)/eo + ln(d/b)/es).

The ratio x = d/b is linked to the potential drop ψ across the depleted shell by 2x² ln x − x² + 1 = 4·es·ψ/(q·N·b²), with elementary charge q and acceptor density N.
-/

open Real

namespace CapacitanceAndDepletionEdgeOfA

/-- The derivative of the via's small-signal capacitance with respect to the outer radius d of the depleted shell is −Cd²/(2π·es·L·d). -/
theorem deriv_capacitance_wrt_depletion_radius (a b d L es eo Cd : ℝ) (ha : 0 < a) (hb : 0 < b) (hd : 0 < d) (hL : 0 < L) (hes : 0 < es)
    (heo : 0 < eo) (hne : log (b / a) / eo + log (d / b) / es ≠ 0)
    (eCd : Cd = 2 * π * L / (log (b / a) / eo + log (d / b) / es)) :
    deriv (fun d ↦ 2 * π * L / (log (b / a) / eo + log (d / b) / es)) d = (-Cd ^ 2) / (2 * π * es * L * d) := by
  subst eCd
  have hder : HasDerivAt (fun d ↦ 2 * π * L / (log (b / a) / eo + log (d / b) / es)) _ d :=
    (hasDerivAt_const _ (2 * π * L)).fun_div (((((hasDerivAt_id' _).div_const b).log (by positivity)).div_const es).const_add (log (b / a) / eo)) hne
  rw [hder.deriv]
  field_simp
  ring

/-- The derivative of the scaled semiconductor potential drop 2x² ln x − x² + 1 with respect to the radius ratio x is 4x ln x. -/
theorem deriv_scaled_semiconductor_drop_wrt_radius_ratio (x : ℝ) (hx : 0 < x) :
    deriv (fun x ↦ 2 * x ^ 2 * log x - x ^ 2 + 1) x = 4 * x * log x := by
  have hder : HasDerivAt (fun x ↦ 2 * x ^ 2 * log x - x ^ 2 + 1) _ x :=
    (((((hasDerivAt_id' _).fun_pow 2).const_mul 2).fun_mul ((hasDerivAt_id' _).log (by positivity))).fun_sub ((hasDerivAt_id' _).fun_pow 2)).add_const 1
  rw [hder.deriv]
  field_simp
  ring

end CapacitanceAndDepletionEdgeOfA
